import Mathlib

/-!
# The occupation factor of the second-order electron self-energy

In the second-order self-energy of interacting electrons in a normal thermal Hartree–Fock state, lines s and t run forward and line r backward. Orbital energies ξ are measured from the chemical potential, β = 1/(k_B T), and Δ = ξ_s − ξ_r. The Fermi occupations are f_r = 1/(exp(βξ_r) + 1), likewise f_s and f_t; the Bose function is b(Δ) = 1/(exp(βΔ) − 1). The two Matsubara sums, taken as given, yield the factor W = (f_r − f_s)[b(Δ) + 1 − f_t]. The theorems are algebraic steps that rewrite W as an electron term f_r(1 − f_s)(1 − f_t) plus a hole term (1 − f_r)f_s f_t.

In the first theorem, x = βΔ and xr = βξ_r, so xr + x = βξ_s. In the other two, x = f_r, y = f_s and u = f_t.
-/

open Real

namespace TheOccupationFactorOfTheSecond

/-- For βΔ > 0, the difference of the Fermi occupations times the Bose function of the energy difference satisfies (f_r − f_s) b(Δ) = f_s(1 − f_r). -/
theorem fermi_difference_times_bose_eq_occupied_times_empty (x xr : ℝ) (hx : 0 < x) (hne : exp x - 1 ≠ 0) :
    (1 / (exp xr + 1) - 1 / (exp (xr + x) + 1)) / (exp x - 1) = 1 / (exp (xr + x) + 1) * (1 - 1 / (exp xr + 1)) := by
  simp only [Real.exp_add, Real.exp_sub, Real.exp_neg]
  field_simp
  ring

/-- For positive occupations, f_s(1 − f_r) + (f_r − f_s)(1 − f_t) equals the electron term f_r(1 − f_s)(1 − f_t) plus the hole term (1 − f_r) f_s f_t. -/
theorem occupation_factor_eq_electron_plus_hole_term (x y u : ℝ) (hx : 0 < x) (hy : 0 < y) (hu : 0 < u) :
    y * (1 - x) + (x - y) * (1 - u) = x * (1 - y) * (1 - u) + (1 - x) * y * u := by
  ring

/-- For positive occupations, the expanded form f_r − f_r f_s − f_r f_t + f_s f_t equals the electron term f_r(1 − f_s)(1 − f_t) plus the hole term (1 − f_r) f_s f_t. -/
theorem expanded_occupation_factor_eq_electron_plus_hole_term (x y u : ℝ) (hx : 0 < x) (hy : 0 < y) (hu : 0 < u) :
    x - x * y - x * u + y * u = x * (1 - y) * (1 - u) + (1 - x) * y * u := by
  ring

end TheOccupationFactorOfTheSecond
